import Mathlib

/-!
# A moving Bloch wall at the angle where its mass diverges

A Bloch wall moves without damping in a ferromagnet with uniaxial anisotropy K > 0 and transverse demagnetising anisotropy K_D = μ₀M_s²/2, where M_s is the saturation magnetisation. Surface magnetic charges are neglected. The wall passes through steady profiles whose internal angle φ is uniform but not necessarily small.

With κ = K_D/K and s = sin²φ, the velocity v obeys (v/v₀)² = s(1 − s)/(1 + κs), where v₀ is the slope dv/dφ at φ = 0. The mass per area m, relative to the small-angle Döring mass m_D, is m/m_D = (1 + κs)^(3/2)/(1 − 2s − κs²). Both formulas are taken as given; the theorems evaluate expressions from them at one value of s.

In the theorems, kap is κ > 0, and sc is the critical value s_c = 1/(1 + √(1 + κ)) of sin²φ.
-/

open Real

namespace AMovingBlochWallAtThe

/-- At sin²φ = s_c one has 2s_c + κs_c² = 1, so the denominator 1 − 2s − κs² of the wall's mass ratio m/m_D vanishes there. -/
theorem mass_denominator_vanishes_at_critical_angle (kap sc : ℝ) (hkap : 0 < kap) (esc : sc = 1 / (1 + √(1 + kap))) :
    2 * sc + kap * sc ^ 2 = 1 := by
  subst esc
  grind

/-- At sin²φ = s_c, the expression s(1 − s)/(1 + κs) for the squared reduced wall speed (v/v₀)² equals 1/(1 + √(1 + κ))². -/
theorem squared_reduced_speed_at_critical_angle (kap sc : ℝ) (hkap : 0 < kap) (esc : sc = 1 / (1 + √(1 + kap))) :
    sc * (1 - sc) / (1 + kap * sc) = 1 / (1 + √(1 + kap)) ^ 2 := by
  subst esc
  grind

end AMovingBlochWallAtThe
